import Mathlib

/-!
# Logarithmic terms of the two-electron Fock expansion and the p-wave nuclear cusp

Two electrons move around a fixed nucleus of charge Z > 0 (atomic units). r1, r2 are their distances from it, u their separation, x the cosine of the angle between their positions, ρ² = r1²+r2² and Q = r1·r2·x. V is the Coulomb potential energy. A singlet S wavefunction, normalised to 1 at ρ = 0, is assumed to have a Fock expansion in ρ and ln ρ² with regular coefficients. Its first-order term is f1; its logarithmic part through third order is c·ln ρ²·(Q+X), where X = −Z(r1+r2)Q/2 + uQ/2 + u³/24. A function's p-wave component is three times the x-average of x times that function. For r1 ≤ r2, pwX is the p-wave component of X, and the reduced p wave wred is that of Q+X divided by r1·r2. e is a finite-difference step in r1 divided by r2. Averages and integrals are taken as given.
-/

open Real

namespace LogarithmicTermsOfTheTwoElectron

/-- The product of the Coulomb potential V and the first-order term f1 = −Z(r1+r2) + u/2 equals Z²(r1+r2)²/(r1·r2) + 1/2, which does not depend on the electron separation u, minus Z(r1+r2)(u/(2·r1·r2) + 1/u). -/
theorem potential_times_first_order_term (r1 r2 u Z V f1 : ℝ) (hr1 : 0 < r1) (hr2 : 0 < r2) (hu : 0 < u) (hZ : 0 < Z)
    (eV : V = (-Z) / r1 - Z / r2 + 1 / u) (ef1 : f1 = (-Z) * (r1 + r2) + u / 2) :
    V * f1 = Z ^ 2 * (r1 + r2) ^ 2 / (r1 * r2) + 1 / 2 - Z * (r1 + r2) * (u / (2 * r1 * r2) + 1 / u) := by
  subst ef1 eV
  field_simp
  ring

/-- The polynomial r1³(r1+r2)(r1² + 10·r1·r2 − 5·r2²), which on ρ = 1 is the integrand for the coefficient c up to a constant factor, multiplies out to r1⁶ + 11·r1⁵·r2 + 5·r1⁴·r2² − 5·r1³·r2³. -/
theorem log_coefficient_integrand_expansion (r1 r2 : ℝ) (hr1 : 0 < r1) (hr2 : 0 < r2) :
    r1 ^ 3 * (r1 + r2) * (r1 ^ 2 + 10 * r1 * r2 - 5 * r2 ^ 2) = r1 ^ 6 + 11 * r1 ^ 5 * r2 + 5 * r1 ^ 4 * r2 ^ 2 - 5 * r1 ^ 3 * r2 ^ 3 := by
  ring

/-- The prefactor −32Z/(15π) times the value 5(π−2)/32 of the integral for c equals −Z(π−2)/(3π). -/
theorem log_coefficient_from_integral_value (Z : ℝ) (hZ : 0 < Z) :
    (-32) * Z / (15 * π) * 5 * (π - 2) / 32 = (-Z) * (π - 2) / (3 * π) := by
  ring

/-- With the x-averages of x²u and xu for r1 ≤ r2 inserted, the p-wave component of X simplifies to pwX = (3/8 − Z/2)·r1·r2² − Z·r1²·r2/2 + r1³/20 + 9·r1⁵/(280·r2²). -/
theorem p_wave_of_third_order_log_term_from_averages (r1 r2 Z pwX : ℝ) (hr1 : 0 < r1) (hr2 : 0 < r2) (hZ : 0 < Z)
    (epwX : pwX = (3 / 8 - Z / 2) * r1 * r2 ^ 2 - Z * r1 ^ 2 * r2 / 2 + r1 ^ 3 / 20 + 9 * r1 ^ 5 / (280 * r2 ^ 2)) :
    (-Z) * (r1 + r2) * r1 * r2 / 2 + 5 / 4 * r1 * r2 * (r2 / 3 + r1 ^ 2 / (15 * r2) + 2 * r1 ^ 4 / (105 * r2 ^ 3)) + (r1 ^ 2 + r2 ^ 2) / 8 * ((-r1) / 3 + r1 ^ 3 / (15 * r2 ^ 2)) = pwX := by
  subst epwX
  field_simp
  ring

/-- Adding the p-wave component r1·r2 of Q to pwX and dividing by r1·r2 gives the reduced p wave wred = 1 + (3/8 − Z/2)·r2 − Z·r1/2 + r1²/(20·r2) + 9·r1⁴/(280·r2³). -/
theorem reduced_p_wave_closed_form (r1 r2 Z pwX wred : ℝ) (hr1 : 0 < r1) (hr2 : 0 < r2) (hZ : 0 < Z)
    (epwX : pwX = (3 / 8 - Z / 2) * r1 * r2 ^ 2 - Z * r1 ^ 2 * r2 / 2 + r1 ^ 3 / 20 + 9 * r1 ^ 5 / (280 * r2 ^ 2))
    (ewred : wred = 1 + (3 / 8 - Z / 2) * r2 - Z * r1 / 2 + r1 ^ 2 / (20 * r2) + 9 * r1 ^ 4 / (280 * r2 ^ 3)) :
    (r1 * r2 + pwX) / (r1 * r2) = wred := by
  subst ewred epwX
  field_simp
  ring

/-- Adding the fourth-order contribution Z(4Z−3)·r2/16 to −Z/2, the slope of the reduced p wave in r1 at r1 = 0, gives −Z/2 times 1 + (3/8 − Z/2)·r2, its value there. -/
theorem fourth_order_term_restores_cusp_relation (r2 Z : ℝ) (hr2 : 0 < r2) (hZ : 0 < Z) :
    (-Z) / 2 + Z * (4 * Z - 3) * r2 / 16 = (-Z) / 2 * (1 + (3 / 8 - Z / 2) * r2) := by
  ring

/-- The difference quotient of the reduced p wave between r1 = e·r2 and r1 = 2e·r2 equals −Z/2 + 3e/20 + 27e³/56, independently of r2. -/
theorem reduced_p_wave_secant_slope (r2 Z e : ℝ) (hr2 : 0 < r2) (hZ : 0 < Z) (he : 0 < e) :
    (1 + (3 / 8 - Z / 2) * r2 - Z * (2 * e * r2) / 2 + (2 * e * r2) ^ 2 / (20 * r2) + 9 * (2 * e * r2) ^ 4 / (280 * r2 ^ 3) - (1 + (3 / 8 - Z / 2) * r2 - Z * (e * r2) / 2 + (e * r2) ^ 2 / (20 * r2) + 9 * (e * r2) ^ 4 / (280 * r2 ^ 3))) / (e * r2) = (-Z) / 2 + 3 * e / 20 + 27 * e ^ 3 / 56 := by
  field_simp
  ring

/-- The straight line through the values of the reduced p wave at r1 = e·r2 and r1 = 2e·r2 takes the value 1 + (3/8 − Z/2 − e²/10 − 9e⁴/20)·r2 at r1 = 0. -/
theorem reduced_p_wave_secant_intercept (r2 Z e : ℝ) (hr2 : 0 < r2) (hZ : 0 < Z) (he : 0 < e) :
    2 * (1 + (3 / 8 - Z / 2) * r2 - Z * (e * r2) / 2 + (e * r2) ^ 2 / (20 * r2) + 9 * (e * r2) ^ 4 / (280 * r2 ^ 3)) - (1 + (3 / 8 - Z / 2) * r2 - Z * (2 * e * r2) / 2 + (2 * e * r2) ^ 2 / (20 * r2) + 9 * (2 * e * r2) ^ 4 / (280 * r2 ^ 3)) = 1 + (3 / 8 - Z / 2 - e ^ 2 / 10 - 9 * e ^ 4 / 20) * r2 := by
  field_simp
  ring

end LogarithmicTermsOfTheTwoElectron
